import Mathlib

/-!
# Sputter yield of a tilted beam from a Gaussian energy ellipsoid

An ion beam hits the plane surface of a homogeneous, isotropic target at angle w from the normal. The mean deposited energy density is taken as a Gaussian ellipsoid of an unbounded medium, turning rigidly with the beam. Its standard deviation is sg along the beam and ml in each direction across it; its centre lies a distance a along the beam from the entry point. The sputter yield Y is assumed proportional to this density integrated over the surface plane.

With x the surface coordinate along the projected beam, the exponent of the Gaussian on the surface contains the term −AA·x²/2. The variance of the energy distribution in depth is ss. The yield ratio Y(w)/Y(0) is written with t = tan² w, k = ml²/sg² and q = a²/sg².
-/

open Real

namespace SputterYieldOfATiltedBeam

/-- The coefficient AA, given by the two widths of the ellipsoid and the beam angle, equals the depth variance ss divided by sg²·ml². -/
theorem surface_quadratic_coefficient_eq_depth_variance_div (sg ml w AA ss : ℝ) (hsg : 0 < sg) (hml : 0 < ml) (hw : 0 < w)
    (eAA : AA = (sin w) ^ 2 / sg ^ 2 + (cos w) ^ 2 / ml ^ 2)
    (ess : ss = sg ^ 2 * (cos w) ^ 2 + ml ^ 2 * (sin w) ^ 2) :
    AA = ss / (sg ^ 2 * ml ^ 2) := by
  subst ess eAA
  field_simp
  ring

/-- The derivative of ln[Y(w)/Y(0)] with respect to t = tan² w at normal incidence is (1 − k + qk)/2. -/
theorem deriv_log_yield_ratio_at_normal_incidence (k q : ℝ) (hk : 0 < k) (hq : 0 < q) (hne : 1 + k * 0 ≠ 0) :
    deriv (fun t ↦ log (1 + t) / 2 - log (1 + k * t) / 2 + q / 2 * k * t / (1 + k * t)) 0 = (1 - k + q * k) / 2 := by
  have hder : HasDerivAt (fun t ↦ log (1 + t) / 2 - log (1 + k * t) / 2 + q / 2 * k * t / (1 + k * t)) _ 0 :=
    (((((hasDerivAt_id' _).const_add 1).log (by positivity)).div_const 2).fun_sub (((((hasDerivAt_id' _).const_mul k).const_add 1).log (by positivity)).div_const 2)).fun_add (((hasDerivAt_id' _).const_mul (q / 2 * k)).fun_div (((hasDerivAt_id' _).const_mul k).const_add 1) (by positivity))
  rw [hder.deriv]
  ring

/-- For the exponent f = 1 + k(q − 1), the difference between ln[Y(w)/Y(0)] and the logarithm of the power law (cos w)^(−f) has zero derivative with respect to t = tan² w at normal incidence. -/
theorem log_yield_ratio_matches_cos_power_law_to_first_order (k q : ℝ) (hk : 0 < k) (hq : 0 < q) (hne : 1 + k * 0 ≠ 0) :
    deriv (fun t ↦ log (1 + t) / 2 - log (1 + k * t) / 2 + q / 2 * k * t / (1 + k * t) - (1 + k * (q - 1)) / 2 * log (1 + t)) 0 = 0 := by
  have hder : HasDerivAt (fun t ↦ log (1 + t) / 2 - log (1 + k * t) / 2 + q / 2 * k * t / (1 + k * t) - (1 + k * (q - 1)) / 2 * log (1 + t)) _ 0 :=
    ((((((hasDerivAt_id' _).const_add 1).log (by positivity)).div_const 2).fun_sub (((((hasDerivAt_id' _).const_mul k).const_add 1).log (by positivity)).div_const 2)).fun_add (((hasDerivAt_id' _).const_mul (q / 2 * k)).fun_div (((hasDerivAt_id' _).const_mul k).const_add 1) (by positivity))).fun_sub ((((hasDerivAt_id' _).const_add 1).log (by positivity)).const_mul ((1 + k * (q - 1)) / 2))
  rw [hder.deriv]
  ring

end SputterYieldOfATiltedBeam
